import Mathlib

/-!
# Avalanche pinch-in under a circular bipolar transistor emitter

An npn bipolar transistor has a circular emitter with a ring base contact at its edge. Avalanche holes flow outward through the base, and the emitter current contracts towards the centre. The flow is steady and axisymmetric, the temperature T is uniform, the emitter is an equipotential, and its current density grows exponentially with the local base–emitter voltage.

v = k_BT/q is the thermal voltage, Sh the uniform sheet resistance of the base, al the common-base transport factor and mult the collector multiplication factor. Both factors are independent of position and current. kap stands for al·mult − 1 > 0. Icsym = 8πv/(kap·Sh) is the limiting emitter current. Irsym is the emitter current inside radius r, and Jsym is the emitter current density at r, both counted positive. b is the radius at which the formula for Irsym gives Icsym/2.
-/

open Real

namespace AvalanchePinchInUnderACircular

/-- The stated profiles of enclosed current and current density satisfy πr²·Jsym = Irsym·(1 − Irsym/Icsym). -/
theorem pinch_in_profile_satisfies_current_density_relation (r b v kap Sh Icsym Irsym Jsym : ℝ) (hr : 0 < r) (hb : 0 < b) (hv : 0 < v)
    (hkap : 0 < kap) (hSh : 0 < Sh) (eIcsym : Icsym = 8 * π * v / (kap * Sh))
    (eIrsym : Irsym = Icsym * r ^ 2 / (r ^ 2 + b ^ 2))
    (eJsym : Jsym = Icsym * b ^ 2 / (π * (r ^ 2 + b ^ 2) ^ 2)) :
    π * r ^ 2 * Jsym = Irsym * (1 - Irsym / Icsym) := by
  subst eJsym eIrsym eIcsym
  field_simp
  ring

/-- The logarithmic derivative of the limiting current with respect to the multiplication factor, d ln Icsym / d ln mult, is −al·mult/(al·mult − 1) when al, v and Sh are held fixed. -/
theorem log_sensitivity_of_current_limit_to_multiplication (v Sh al mult : ℝ) (hv : 0 < v) (hSh : 0 < Sh) (hal : 0 < al) (hmult : 0 < mult)
    (hne : (al * mult - 1) * Sh ≠ 0) (hne1 : al * mult - 1 ≠ 0) :
    mult * deriv (fun mult ↦ log (8 * π * v / ((al * mult - 1) * Sh))) mult = (-al) * mult / (al * mult - 1) := by
  have hder : HasDerivAt (fun mult ↦ log (8 * π * v / ((al * mult - 1) * Sh))) _ mult :=
    ((hasDerivAt_const _ (8 * π * v)).fun_div ((((hasDerivAt_id' _).const_mul al).sub_const 1).mul_const Sh) hne).log (by positivity)
  rw [hder.deriv]
  field_simp
  ring

end AvalanchePinchInUnderACircular
